import Mathlib

/-!
# Electron density gained from an AlN interlayer in an AlGaN/GaN heterostructure

A metal gate at zero bias lies on AlGaN of thickness ds, above an AlN interlayer of thickness ts and thick GaN. Both barrier layers are undoped, strained to GaN, and have permittivity ep. sB and sA are the polarisation charges per area of AlGaN/GaN and AlN/GaN interfaces. Electrons in the GaN fill one parabolic, spin-degenerate subband at zero temperature. With elementary charge q and electron effective mass m*, lm is the length πħ²·ep/(m*q²). vv is the voltage φb − ΔEc/q + E₀/q, with Schottky barrier φb, AlGaN/GaN conduction-band offset ΔEc, and subband edge E₀ above the GaN band edge at the interface, all assumed unchanged by the interlayer. Qwith and Qzero are q times the electron sheet density with and without the interlayer. Their formulas, obtained from Gauss's law and tracing the conduction-band edge, enter as hypotheses.
-/

open Real

namespace ElectronDensityGainedFromAnAln

/-- Qwith exceeds its value at zero interlayer thickness by the signed amount (sA − Qzero)·ts/(ds + ts + lm). -/
theorem sheet_charge_gain_from_aln_interlayer (sB sA ds ts ep lm vv Qwith Qzero : ℝ) (hsB : 0 < sB) (hsA : 0 < sA) (hds : 0 < ds)
    (hts : 0 < ts) (hep : 0 < ep) (hlm : 0 < lm) (hvv : 0 < vv) (hne : ds + 0 + lm ≠ 0)
    (eQwith : Qwith = (sB * ds + sA * ts - ep * vv) / (ds + ts + lm))
    (eQzero : Qzero = (sB * ds - ep * vv) / (ds + lm)) :
    Qwith - (sB * ds + sA * 0 - ep * vv) / (ds + 0 + lm) = (sA - Qzero) * ts / (ds + ts + lm) := by
  subst eQzero eQwith
  field_simp
  ring

/-- If the added layer of thickness ts is more AlGaN, so that sB replaces sA in the formula for Qwith, then q times the electron sheet density changes from Qzero by (sB − Qzero)·ts/(ds + ts + lm). -/
theorem sheet_charge_gain_from_extra_algan (sB ds ts ep lm vv Qzero : ℝ) (hsB : 0 < sB) (hds : 0 < ds) (hts : 0 < ts) (hep : 0 < ep)
    (hlm : 0 < lm) (hvv : 0 < vv) (eQzero : Qzero = (sB * ds - ep * vv) / (ds + lm)) :
    (sB * ds + sB * ts - ep * vv) / (ds + ts + lm) - Qzero = (sB - Qzero) * ts / (ds + ts + lm) := by
  subst eQzero
  field_simp
  ring

/-- The AlN/GaN polarisation charge left uncompensated by the electron gas, sA − Qwith, equals sA − Qzero multiplied by (ds + lm)/(ds + ts + lm). -/
theorem uncompensated_aln_charge_with_interlayer (sB sA ds ts ep lm vv Qwith Qzero : ℝ) (hsB : 0 < sB) (hsA : 0 < sA) (hds : 0 < ds)
    (hts : 0 < ts) (hep : 0 < ep) (hlm : 0 < lm) (hvv : 0 < vv)
    (eQwith : Qwith = (sB * ds + sA * ts - ep * vv) / (ds + ts + lm))
    (eQzero : Qzero = (sB * ds - ep * vv) / (ds + lm)) :
    sA - Qwith = (sA - Qzero) * (ds + lm) / (ds + ts + lm) := by
  subst eQzero eQwith
  field_simp
  ring

end ElectronDensityGainedFromAnAln
